# For the density shape (Z/r)^(3/2), the gradient integral diverges at the nucleus and grows as Z² when cut off at a/Z

**Question.** I model the Thomas-Fermi density near a nucleus of charge $Z$ by the pure power $D(r)=(Z/r)^{3/2}$, up to a fixed radius $R$, and stop the integral of $r^2D'^2/D$, which up to constant factors is the gradient (von Weizsäcker) correction to the Thomas-Fermi kinetic energy, at an inner radius $a/Z$. Without that cutoff the integral diverges. How can a divergent correction have a definite order in $Z$, and does its coefficient mean anything if I chose $a$ myself?

**Answer.** The order comes from the density's factor $Z^{3/2}$ together with how the cutoff scales with $Z$, and the coefficient depends on $a$. To state this precisely, "diverges" is taken to mean that the integrand is not Lebesgue integrable on $(0,R)$, and the cutoff integral is a separate, finite quantity.

For $r>0$ the chain rule gives
$$D'=\tfrac32\Big(\frac Zr\Big)^{1/2}\Big(-\frac{Z}{r^2}\Big)=-\frac32\,\frac Dr,
\qquad \frac{r^2D'^2}{D}=\frac94D=\frac94Z^{3/2}r^{-3/2}.$$
An antiderivative of $r^{-3/2}$ is $-2r^{-1/2}$, so for an inner radius $\varepsilon>0$
$$\int_\varepsilon^R\frac{r^2D'^2}{D}\,dr=\frac92Z^{3/2}\Big(\frac1{\sqrt\varepsilon}-\frac1{\sqrt R}\Big).$$
This grows without bound as $\varepsilon\to0$. With $\varepsilon=a/Z$, where $a>0$, we have $1/\sqrt\varepsilon=\sqrt Z/\sqrt a$, and division by $Z^2$ leaves
$$\frac{9}{2\sqrt a}-\frac{9}{2\sqrt R}\,Z^{-1/2}\;\longrightarrow\;\frac{9}{2\sqrt a}\qquad(Z\to\infty).$$
A cutoff $a/Z^s$ with $s>0$ gives the order $Z^{(3+s)/2}$ instead, with the same limiting coefficient. Moving the cutoff from $a/Z$ to $b/Z$, with $b>0$, removes exactly $\frac92(1/\sqrt a-1/\sqrt b)Z^2$.

Take $Z=100$ and $a=R=1$. The cutoff is $0.01$ and $Z^{3/2}=1000$, so the integral is $4.5\cdot1000\cdot(10-1)=40500$. Divided by $Z^2$ this is $4.05$, on its way to $4.5$. Moving the cutoff to $4/Z=0.04$ removes $4.5\cdot1000\cdot(10-5)=22500$, more than half of the integral.

In Lean 4 with Mathlib:

```lean
import Mathlib

open MeasureTheory Filter Topology

namespace ThomasFermiGradientCutoff

noncomputable section

/-- The Thomas-Fermi density shape `(Z/r)^(3/2)` near a nucleus of charge `Z > 0`,
at distance `r > 0`. -/
def density (Z r : ℝ) : ℝ := (Z / r) ^ (3 / 2 : ℝ)

/-- The radial integrand `r² D'² / D` of the gradient correction for the density shape `D`,
for `Z > 0` and `r > 0`. -/
def gradientIntegrand (Z r : ℝ) : ℝ :=
  r ^ 2 * deriv (density Z) r ^ 2 / density Z r

/-- For `Z > 0` and `r > 0` the density shape has the slope `D' = -(3/2) D / r`. -/
theorem hasDerivAt_density {Z r : ℝ} (hZ : 0 < Z) (hr : 0 < r) :
    HasDerivAt (density Z) (-(3 / 2) * density Z r / r) r := by
  have hq : 0 < Z / r := div_pos hZ hr
  have h : HasDerivAt (fun x : ℝ => Z / x) ((0 * r - Z * 1) / r ^ 2) r :=
    (hasDerivAt_const r Z).fun_div (hasDerivAt_id' r) hr.ne'
  refine (h.rpow_const (p := 3 / 2) (Or.inl hq.ne')).congr_deriv ?_
  change (0 * r - Z * 1) / r ^ 2 * (3 / 2) * (Z / r) ^ ((3 / 2 : ℝ) - 1)
    = -(3 / 2) * (Z / r) ^ (3 / 2 : ℝ) / r
  rw [Real.rpow_sub_one hq.ne']
  generalize (Z / r) ^ (3 / 2 : ℝ) = D
  simp only [zero_mul, zero_sub, mul_one]
  field_simp

/-- For `Z > 0` and `r > 0` the gradient integrand is proportional to the density shape
itself: `r² D'² / D = (9/4) D`. -/
theorem gradientIntegrand_eq_density {Z r : ℝ} (hZ : 0 < Z) (hr : 0 < r) :
    gradientIntegrand Z r = 9 / 4 * density Z r := by
  have hD : density Z r ≠ 0 := (Real.rpow_pos_of_pos (div_pos hZ hr) _).ne'
  rw [gradientIntegrand, (hasDerivAt_density hZ hr).deriv]
  generalize density Z r = D at hD ⊢
  field_simp
  ring

/-- For `Z > 0` and `r > 0` the gradient integrand is the power law
`(9/4) Z^(3/2) r^(-3/2)`. -/
theorem gradientIntegrand_eq_rpow {Z r : ℝ} (hZ : 0 < Z) (hr : 0 < r) :
    gradientIntegrand Z r = 9 / 4 * Z ^ (3 / 2 : ℝ) * r ^ (-(3 / 2) : ℝ) := by
  rw [gradientIntegrand_eq_density hZ hr, density, Real.div_rpow hZ.le hr.le,
    Real.rpow_neg hr.le]
  ring

/-- For `Z > 0` the gradient integrand is not integrable on `(0, R)`, however small the
radius `R > 0`. -/
theorem not_integrableOn_gradientIntegrand {Z R : ℝ} (hZ : 0 < Z) (hR : 0 < R) :
    ¬ IntegrableOn (gradientIntegrand Z) (Set.Ioo 0 R) := by
  intro h
  have hc : 9 / 4 * Z ^ (3 / 2 : ℝ) ≠ 0 :=
    (mul_pos (by norm_num) (Real.rpow_pos_of_pos hZ _)).ne'
  have h1 : IntegrableOn (fun r : ℝ => 9 / 4 * Z ^ (3 / 2 : ℝ) * r ^ (-(3 / 2) : ℝ))
      (Set.Ioo 0 R) :=
    h.congr_fun (fun r hr => gradientIntegrand_eq_rpow hZ hr.1) measurableSet_Ioo
  -- strip the constant, leaving the bare power `r^(-3/2)`
  have h2 : IntegrableOn (fun r : ℝ => (9 / 4 * Z ^ (3 / 2 : ℝ))⁻¹ *
      (9 / 4 * Z ^ (3 / 2 : ℝ) * r ^ (-(3 / 2) : ℝ))) (Set.Ioo 0 R) :=
    Integrable.const_mul h1 _
  have h3 : IntegrableOn (fun r : ℝ => r ^ (-(3 / 2) : ℝ)) (Set.Ioo 0 R) :=
    h2.congr_fun (fun r _ => inv_mul_cancel_left₀ hc _) measurableSet_Ioo
  have h4 := (intervalIntegral.integrableOn_Ioo_rpow_iff hR).1 h3
  norm_num at h4

/-- For `Z > 0` the gradient integral between the radii `ε > 0` and `R > 0` equals
`(9/2) Z^(3/2) (1/√ε - 1/√R)`. -/
theorem integral_gradientIntegrand {Z ε R : ℝ} (hZ : 0 < Z) (hε : 0 < ε) (hR : 0 < R) :
    ∫ r in ε..R, gradientIntegrand Z r
      = 9 / 2 * Z ^ (3 / 2 : ℝ) * (1 / √ε - 1 / √R) := by
  have hpos : ∀ r ∈ Set.uIcc ε R, 0 < r := fun r hr =>
    lt_of_lt_of_le (lt_min hε hR) hr.1
  have hcongr : ∫ r in ε..R, gradientIntegrand Z r
      = ∫ r in ε..R, 9 / 4 * Z ^ (3 / 2 : ℝ) * r ^ (-(3 / 2) : ℝ) :=
    intervalIntegral.integral_congr fun r hr => gradientIntegrand_eq_rpow hZ (hpos r hr)
  have key : ∀ x : ℝ, 0 < x → x ^ (-(3 / 2) + 1 : ℝ) = 1 / √x := by
    intro x hx
    rw [show (-(3 / 2) + 1 : ℝ) = -(1 / 2) by norm_num, Real.rpow_neg hx.le,
      ← Real.sqrt_eq_rpow, one_div]
  rw [hcongr, intervalIntegral.integral_const_mul,
    integral_rpow (Or.inr ⟨by norm_num, fun h => lt_irrefl _ (hpos 0 h)⟩),
    key R hR, key ε hε]
  ring

/-- With the inner cutoff `a / Z^s`, where `a, s > 0`, and a fixed outer radius `R > 0`, the
gradient integral divided by `Z^((3+s)/2)` tends to `9/(2√a)` as `Z` grows. -/
theorem tendsto_integral_cutoff_rpow {a R s : ℝ} (ha : 0 < a) (hR : 0 < R) (hs : 0 < s) :
    Tendsto (fun Z : ℝ => (∫ r in (a / Z ^ s)..R, gradientIntegrand Z r) / Z ^ ((3 + s) / 2))
      atTop (𝓝 (9 / (2 * √a))) := by
  -- the outer radius only contributes a term that decays as `Z^(-s/2)`
  have h0 := ((tendsto_rpow_neg_atTop (half_pos hs)).const_mul (9 / (2 * √R))).const_sub
    (9 / (2 * √a))
  rw [mul_zero, sub_zero] at h0
  refine h0.congr' ?_
  filter_upwards [eventually_gt_atTop 0] with Z hZ
  have h1 : √(Z ^ s) = Z ^ (s / 2) := by
    rw [Real.sqrt_eq_rpow, ← Real.rpow_mul hZ.le, mul_one_div]
  have h2 : Z ^ ((3 + s) / 2) = Z ^ (3 / 2 : ℝ) * Z ^ (s / 2) := by
    rw [← Real.rpow_add hZ, ← add_div]
  have hA : √a ≠ 0 := (Real.sqrt_pos.2 ha).ne'
  have hB : √R ≠ 0 := (Real.sqrt_pos.2 hR).ne'
  have hp : Z ^ (3 / 2 : ℝ) ≠ 0 := (Real.rpow_pos_of_pos hZ _).ne'
  have hq : Z ^ (s / 2) ≠ 0 := (Real.rpow_pos_of_pos hZ _).ne'
  rw [integral_gradientIntegrand hZ (div_pos ha (Real.rpow_pos_of_pos hZ s)) hR,
    Real.sqrt_div ha.le, h1, h2, Real.rpow_neg hZ.le]
  generalize Z ^ (3 / 2 : ℝ) = p at hp ⊢
  generalize Z ^ (s / 2) = q at hq ⊢
  field_simp

/-- For `a, R > 0`, the gradient integrand is not integrable on `(0, R)` for any `Z > 0`, while
its integral from `a/Z` to `R`, divided by `Z²`, tends to `9/(2√a)` as `Z` grows. -/
theorem gradient_correction_scott_order {a R : ℝ} (ha : 0 < a) (hR : 0 < R) :
    (∀ Z : ℝ, 0 < Z → ¬ IntegrableOn (gradientIntegrand Z) (Set.Ioo 0 R)) ∧
    Tendsto (fun Z : ℝ => (∫ r in (a / Z)..R, gradientIntegrand Z r) / Z ^ 2)
      atTop (𝓝 (9 / (2 * √a))) := by
  refine ⟨fun Z hZ => not_integrableOn_gradientIntegrand hZ hR, ?_⟩
  -- the cutoff exponent `s = 1` gives the order `Z^((3+1)/2) = Z²`
  refine (tendsto_integral_cutoff_rpow ha hR one_pos).congr fun Z => ?_
  have e : Z ^ ((3 + 1) / 2 : ℝ) = Z ^ 2 := by
    rw [show ((3 + 1) / 2 : ℝ) = ((2 : ℕ) : ℝ) by norm_num, Real.rpow_natCast]
  simp only [Real.rpow_one, e]

/-- For `Z, a, b > 0`, moving the inner cutoff from `a/Z` to `b/Z` removes exactly
`(9/2) (1/√a - 1/√b) Z²` from the gradient integral. -/
theorem integral_between_cutoffs {Z a b : ℝ} (hZ : 0 < Z) (ha : 0 < a) (hb : 0 < b) :
    ∫ r in (a / Z)..(b / Z), gradientIntegrand Z r
      = 9 / 2 * (1 / √a - 1 / √b) * Z ^ 2 := by
  have h : Z ^ (3 / 2 : ℝ) * √Z = Z ^ 2 := by
    rw [Real.sqrt_eq_rpow, ← Real.rpow_add hZ,
      show (3 / 2 + 1 / 2 : ℝ) = ((2 : ℕ) : ℝ) by norm_num, Real.rpow_natCast]
  rw [integral_gradientIntegrand hZ (div_pos ha hZ) (div_pos hb hZ),
    Real.sqrt_div ha.le, Real.sqrt_div hb.le, one_div_div, one_div_div]
  linear_combination (9 / 2 * (1 / √a - 1 / √b)) * h

end

end ThomasFermiGradientCutoff
```

```lean
#print axioms ThomasFermiGradientCutoff.gradientIntegrand_eq_density
#print axioms ThomasFermiGradientCutoff.gradient_correction_scott_order
#print axioms ThomasFermiGradientCutoff.integral_between_cutoffs
```

```
'ThomasFermiGradientCutoff.gradientIntegrand_eq_density' depends on axioms: [propext, Classical.choice, Quot.sound]
'ThomasFermiGradientCutoff.gradient_correction_scott_order' depends on axioms: [propext, Classical.choice, Quot.sound]
'ThomasFermiGradientCutoff.integral_between_cutoffs' depends on axioms: [propext, Classical.choice, Quot.sound]
```

In the code, `density Z r` is $D(r)$, with $Z$ a real number. `gradientIntegrand` contains the actual derivative `deriv (density Z) r`, so the formula for $D'$ is proved and not assumed. The main theorem, `gradient_correction_scott_order`, takes $a,R>0$ and says two things: for every $Z>0$ the integrand fails `IntegrableOn` on `Set.Ioo 0 R`, the open interval $(0,R)$; and the integral from $a/Z$ to $R$, divided by $Z^2$, tends to $9/(2\sqrt a)$ along `atTop`, that is, as $Z\to\infty$. The integrals are oriented, so a lower limit above the upper one reverses the sign.

The angular factor $4\pi$, the density's normalisation and the prefactor of the gradient energy are left out. The cutoff $a/Z$ is put in by hand; it stands for the size of the innermost orbitals, where the Thomas-Fermi description fails. The power law is also kept up to a fixed $R$, although the real Thomas-Fermi atom shrinks as $Z^{-1/3}$ and leaves this law at that scale. Within this one-power model, the result warns that a gradient correction evaluated on the Thomas-Fermi density competes with Scott's $Z^2$ energy term through a cutoff-dependent number; it does not derive Scott's coefficient.

The proof follows the calculation above. `hasDerivAt_density` differentiates $Z/r$ and then the power, and `Real.rpow_sub_one` rewrites the exponent $1/2$ in terms of $D$. The next two lemmas reduce the integrand to $\frac94D$ and then to the power law.

For the divergence, `not_integrableOn_gradientIntegrand` assumes integrability, divides out the constant, and applies Mathlib's criterion for powers on $(0,R)$, which would require $-1<-3/2$. `integral_gradientIntegrand` uses `integral_rpow`, which applies because the exponent is not $-1$ and $0$ lies outside the range of integration.

`tendsto_integral_cutoff_rpow` starts from the limit of a constant minus a multiple of $Z^{-s/2}$ and shows that this expression equals the scaled integral for all $Z>0$. The main theorem sets $s=1$. `integral_between_cutoffs` applies the exact integral to the shell and combines the powers through $Z^{3/2}\sqrt Z=Z^2$.

The divergence could also have been modelled with an integral valued in $[0,\infty]$. It would then read as an equation, "the integral is $\infty$", with the same content for this nonnegative integrand.
